import Mathlib

/-!
# Pair annihilation of interstitials and excess vacancies in a film

A film contains free interstitials and a larger number of free vacancies, both uniformly distributed. The film faces neither absorb nor emit defects. One interstitial and one vacancy annihilate as a pair, at a rate per unit volume equal to k times the product of the two concentrations, with k constant. Thermal pair generation, clustering and trapping at dopants are left out.

The initial interstitial concentration is a, and g is the initial vacancy concentration minus a, so the vacancies start at a + g. The time since the start is t. Iof and Vof are the interstitial and vacancy concentrations at time t, given by closed formulas. The variable s is the interstitial concentration as the integration variable in the separated rate equation.
-/

open Real

namespace PairAnnihilationOfInterstitialsAndExcess

/-- The derivative of ln(s/(s + g))/g with respect to the interstitial concentration s is 1/(s(s + g)), the integrand of the separated rate equation. -/
theorem antiderivative_for_separated_rate_equation (g s : ℝ) (hg : 0 < g) (hs : 0 < s) :
    deriv (fun s ↦ log (s / (s + g)) / g) s = 1 / (s * (s + g)) := by
  have hder : HasDerivAt (fun s ↦ log (s / (s + g)) / g) _ s :=
    (((hasDerivAt_id' _).fun_div ((hasDerivAt_id' _).add_const g) (by positivity)).log (by positivity)).div_const g
  rw [hder.deriv]
  field_simp
  ring

/-- The closed formulas for the vacancy and interstitial concentrations differ by the initial vacancy excess g. -/
theorem vacancy_minus_interstitial_concentration_eq_initial_excess (a g k t Iof Vof : ℝ) (ha : 0 < a) (hg : 0 < g) (hk : 0 < k) (ht : 0 < t)
    (hne : (a + g) * exp (k * g * t) - a ≠ 0)
    (eIof : Iof = g * a / ((a + g) * exp (k * g * t) - a))
    (eVof : Vof = g * (a + g) * exp (k * g * t) / ((a + g) * exp (k * g * t) - a)) :
    Vof - Iof = g := by
  subst eVof eIof
  grind

/-- The time derivative of the closed formula for the interstitial concentration equals −k times the product of the interstitial and vacancy concentrations. -/
theorem interstitial_formula_satisfies_pair_annihilation_balance (a g k t Iof Vof : ℝ) (ha : 0 < a) (hg : 0 < g) (hk : 0 < k) (ht : 0 < t)
    (hne : (a + g) * exp (k * g * t) - a ≠ 0)
    (eIof : Iof = g * a / ((a + g) * exp (k * g * t) - a))
    (eVof : Vof = g * (a + g) * exp (k * g * t) / ((a + g) * exp (k * g * t) - a)) :
    deriv (fun t ↦ g * a / ((a + g) * exp (k * g * t) - a)) t = (-k) * Iof * Vof := by
  subst eVof eIof
  have hder : HasDerivAt (fun t ↦ g * a / ((a + g) * exp (k * g * t) - a)) _ t :=
    (hasDerivAt_const _ (g * a)).fun_div ((((hasDerivAt_id' _).const_mul (k * g)).exp.const_mul (a + g)).sub_const a) hne
  rw [hder.deriv]
  field_simp
  ring

/-- The time derivative of the closed formula for the vacancy concentration equals −k times the product of the interstitial and vacancy concentrations. -/
theorem vacancy_formula_satisfies_pair_annihilation_balance (a g k t Iof Vof : ℝ) (ha : 0 < a) (hg : 0 < g) (hk : 0 < k) (ht : 0 < t)
    (hne : (a + g) * exp (k * g * t) - a ≠ 0)
    (eIof : Iof = g * a / ((a + g) * exp (k * g * t) - a))
    (eVof : Vof = g * (a + g) * exp (k * g * t) / ((a + g) * exp (k * g * t) - a)) :
    deriv (fun t ↦ g * (a + g) * exp (k * g * t) / ((a + g) * exp (k * g * t) - a)) t = (-k) * Iof * Vof := by
  subst eVof eIof
  have hder : HasDerivAt (fun t ↦ g * (a + g) * exp (k * g * t) / ((a + g) * exp (k * g * t) - a)) _ t :=
    (((hasDerivAt_id' _).const_mul (k * g)).exp.const_mul (g * (a + g))).fun_div ((((hasDerivAt_id' _).const_mul (k * g)).exp.const_mul (a + g)).sub_const a) hne
  rw [hder.deriv]
  field_simp
  ring

end PairAnnihilationOfInterstitialsAndExcess
